import Mathlib

/-!
# Fresh and used slurry in the bow wave ahead of a wafer

Polishing slurry is pumped at the volume flow rate Qs into the bow wave ahead of a wafer. A flow qs passes under the wafer and then counts as used. A fraction es of this flow leaves the pad during the turn, and the rest, (1 − es)·qs, returns to the bow wave. The model assumes steady flow, constant density and full mixing in the bow wave. The bow-wave overflow, Qs − es·qs, leaves the pad for good and must be nonnegative. Under these premises, the never-used fraction of the slurry entering the gap under the wafer is Qs/(Qs + (1 − es)·qs), and the fraction of the feed that is ever used is qs/(Qs + (1 − es)·qs). The theorems are algebraic identities for these expressions, with positive flows, positive es and nonzero denominators.
-/

open Real

namespace FreshAndUsedSlurryInThe

/-- In the special case where the flow under the wafer equals the feed Qs, the never-used fraction of the slurry entering the gap reduces to 1/(2 − es). -/
theorem fresh_fraction_when_gap_flow_equals_feed (Qs es : ℝ) (hQs : 0 < Qs) (hes : 0 < es) (hne : Qs + (1 - es) * Qs ≠ 0)
    (hne1 : 2 - es ≠ 0) :
    Qs / (Qs + (1 - es) * Qs) = 1 / (2 - es) := by
  grind

/-- One minus the used fraction of the feed equals the overflow Qs − es·qs divided by the total flow into the bow wave, Qs + (1 − es)·qs. -/
theorem unused_feed_fraction_eq_overflow_over_inflow (Qs qs es : ℝ) (hQs : 0 < Qs) (hqs : 0 < qs) (hes : 0 < es)
    (hne : Qs + (1 - es) * qs ≠ 0) :
    1 - qs / (Qs + (1 - es) * qs) = (Qs - es * qs) / (Qs + (1 - es) * qs) := by
  grind

/-- When the feed equals es·qs, the flow that leaves the pad during the turn, the used fraction of the feed equals 1. -/
theorem used_feed_fraction_eq_one_at_zero_overflow (qs es : ℝ) (hqs : 0 < qs) (hes : 0 < es) (hne : es * qs + (1 - es) * qs ≠ 0) :
    qs / (es * qs + (1 - es) * qs) = 1 := by
  field_simp
  ring

end FreshAndUsedSlurryInThe
